import Mathlib

/-!
# Diffusion to a rotating disk at large Schmidt number: scaled exponent and amplification factor

Dilute H⁺ in excess supporting electrolyte is reduced at a disk rotating at angular speed ω in steady laminar flow (kinematic viscosity ν). It moves by convection and diffusion (diffusivity D); Sc = ν/D is large.

At distance z from the disk, with ζ = z√(ω/ν), the concentration gradient is proportional to exp(Sc·Φ), where Φ integrates the axial velocity, in units of √(νω), from 0 to ζ. Φ's Taylor polynomial is taken as given; a and b are the ζ-derivatives at the disk of the radial and azimuthal velocities divided by rω (r: radial coordinate). ep = (3/(a·Sc))^(1/3) is the diffusion-layer thickness in units of √(ν/ω), sg = ζ/ep, and expo is the exponent's correction to −sg³.

With y = Sc^(1/3) and correction coefficients p1, p2, the mass-transfer coefficient is approximately its Levich value divided by 1 + p1/y + p2/y². Q = y² + p1·y + p2 is proportional to the Koutecký–Levich slope.
-/

open Real

namespace DiffusionToARotatingDiskAt

/-- For positive sg, ep and a, the product of Sc = 3/(a·ep³) and the Taylor polynomial −aζ³/3 + ζ⁴/12 + bζ⁵/30 + b²ζ⁶/180 of Φ, taken at ζ = ep·sg, equals −sg³ + expo. Here expo = ep·sg⁴/(4a) + ep²·b·sg⁵/(10a) + ep³·b²·sg⁶/(60a). -/
theorem truncated_exponent_in_diffusion_layer_variable (sg ep a b expo : ℝ) (hsg : 0 < sg) (hep : 0 < ep) (ha : 0 < a)
    (eexpo : expo = ep * sg ^ 4 / (4 * a) + ep ^ 2 * b * sg ^ 5 / (10 * a) + ep ^ 3 * b ^ 2 * sg ^ 6 / (60 * a)) :
    3 / (a * ep ^ 3) * ((-a) * (ep * sg) ^ 3 / 3 + (ep * sg) ^ 4 / 12 + b * (ep * sg) ^ 5 / 30 + b ^ 2 * (ep * sg) ^ 6 / 180) = (-sg ^ 3) + expo := by
  subst eexpo
  field_simp
  ring

/-- For Q = y² + p1·y + p2 with positive y, p1 and p2, the factor 3Q/(y·dQ/dy), which converts a small relative change of Q into that of Sc = y³, equals the Levich value 3/2 plus 3(p1·y + 2·p2)/(2y(2y + p1)). -/
theorem schmidt_amplification_factor_eq_three_halves_add_correction (y p1 p2 : ℝ) (hy : 0 < y) (hp1 : 0 < p1) (hp2 : 0 < p2)
    (hne : y * deriv (fun y ↦ y ^ 2 + p1 * y + p2) y ≠ 0) :
    3 * (y ^ 2 + p1 * y + p2) / (y * deriv (fun y ↦ y ^ 2 + p1 * y + p2) y) = 3 / 2 + 3 * (p1 * y + 2 * p2) / (2 * y * (2 * y + p1)) := by
  have hder : HasDerivAt (fun y ↦ y ^ 2 + p1 * y + p2) _ y :=
    (((hasDerivAt_id' _).fun_pow 2).fun_add ((hasDerivAt_id' _).const_mul p1)).add_const p2
  rw [hder.deriv]
  field_simp
  ring

end DiffusionToARotatingDiskAt
